import Mathlib

/-!
# Sommerfeld levels of a hydrogen-like ion from torus quantisation

A relativistic particle is bound to a fixed point nucleus by the potential −w/r, where w = Zα is the nuclear charge number times the fine-structure constant. Units are m = c = ħ = 1. Torus quantisation gives the energy, including rest energy, E = N/√(N² + w²), with N = J + √(L² − w²), radial action J and angular momentum L. This formula is taken as given.

In the first theorem, K is the Dirac quantum number κ, taken positive, so L = K. Further, lK = √(K² − w²), NK = J + lK, EK is the energy, and qK = w/√(NK² + w²) is the decay constant in the ansatz r^lK·exp(−qK·r) times polynomials of degree J for the radial Dirac functions. In the second theorem, Ls is the angular momentum L and Nf is the corresponding N.
-/

open Real

namespace SommerfeldLevelsOfAHydrogenLike

/-- For positive w, J and K, the torus energy EK and the decay constant qK satisfy qK(NK + K) + w·qK²/(EK + 1) = −qK(NK − K) + w(EK + 1). This is the condition that the polynomial ansatz in the radial Dirac equations imposes at the second-highest power of r. -/
theorem torus_energy_satisfies_dirac_series_condition (w J K lK NK EK qK : ℝ) (hw : 0 < w) (hJ : 0 < J) (hK : 0 < K)
    (hne : √(NK ^ 2 + w ^ 2) ≠ 0) (hne1 : EK + 1 ≠ 0) (elK : lK = √(K ^ 2 - w ^ 2))
    (eNK : NK = J + lK) (eEK : EK = NK / √(NK ^ 2 + w ^ 2))
    (eqK : qK = w / √(NK ^ 2 + w ^ 2)) :
    qK * (NK + K) + w * qK ^ 2 / (EK + 1) = (-qK) * (NK - K) + w * (EK + 1) := by
  subst eqK eEK eNK elK
  grind

/-- For positive w, J and Ls, the derivative of the energy with respect to the radial action J at fixed Ls and w, which is the radial frequency, equals w²/(Nf² + w²)^(3/2). -/
theorem energy_derivative_with_respect_to_radial_action (w J Ls Nf : ℝ) (hw : 0 < w) (hJ : 0 < J) (hLs : 0 < Ls)
    (hne : √((J + √(Ls ^ 2 - w ^ 2)) ^ 2 + w ^ 2) ≠ 0) (hne1 : (√(Nf ^ 2 + w ^ 2)) ^ 3 ≠ 0)
    (eNf : Nf = J + √(Ls ^ 2 - w ^ 2)) :
    deriv (fun J ↦ (J + √(Ls ^ 2 - w ^ 2)) / √((J + √(Ls ^ 2 - w ^ 2)) ^ 2 + w ^ 2)) J = w ^ 2 / (√(Nf ^ 2 + w ^ 2)) ^ 3 := by
  subst eNf
  have hder : HasDerivAt (fun J ↦ (J + √(Ls ^ 2 - w ^ 2)) / √((J + √(Ls ^ 2 - w ^ 2)) ^ 2 + w ^ 2)) _ J :=
    ((hasDerivAt_id' _).add_const (√(Ls ^ 2 - w ^ 2))).fun_div (((((hasDerivAt_id' _).add_const (√(Ls ^ 2 - w ^ 2))).fun_pow 2).add_const (w ^ 2)).sqrt (by positivity)) hne
  rw [hder.deriv]
  field_simp
  rw [Real.sq_sqrt (by positivity)]
  ring

end SommerfeldLevelsOfAHydrogenLike
